import Mathlib

/-!
# Constraint counting and the isostatic threshold of organosilicate networks

A periodic network has on average m bridges and 4−m pointlike terminal groups per tetrahedral silicon. Each bridge joins two silicons through a bent chain averaging b backbone atoms. Bond lengths and angles are constrained; torsions are free. Per silicon, dof counts coordinates, bonds counts bond lengths, and angles counts independent angles (5 at silicon, mb/2 in bridges). The net count fc is coordinates minus constraints; isostatic means fc=0. x is the fraction of oxygen bridges (b=1) replaced by two-atom bridges, q the fraction of oxygen angles released.

With all terminal groups on pore walls, porosity p gives m=4−(ell/rr)·p/(1−p). Here rr is three times pore volume divided by wall area, and ell=3σ/n, with σ terminal groups per wall area and n silicons per skeleton volume. pcs is the isostatic porosity, and Rstar the value of rr where pcs=1/2.
-/

open Real

namespace ConstraintCountingAndTheIsostaticThreshold

/-- Coordinates minus bond-length and angle constraints give fc = 6 − m(5 − b)/2 per silicon. -/
theorem net_count_closed_form (m b angles bonds dof fc : ℝ) (hm : 0 < m) (hb : 0 < b)
    (eangles : angles = 5 + m * b / 2) (ebonds : bonds = 4 - m + m * (b + 1) / 2)
    (edof : dof = 3 * (1 + (4 - m) + m * b / 2)) (efc : fc = dof - bonds - angles) :
    fc = 6 - m * (5 - b) / 2 := by
  subst efc edof ebonds eangles
  ring

/-- At fixed connectivity m, the derivative of the net count with respect to the mean number b of backbone atoms per bridge is m/2. -/
theorem net_count_deriv_bridge_length (m b : ℝ) (hm : 0 < m) (hb : 0 < b) :
    deriv (fun b ↦ 3 * (1 + (4 - m) + m * b / 2) - (4 - m + m * (b + 1) / 2) - (5 + m * b / 2)) b = m / 2 := by
  have hder : HasDerivAt (fun b ↦ 3 * (1 + (4 - m) + m * b / 2) - (4 - m + m * (b + 1) / 2) - (5 + m * b / 2)) _ b :=
    ((((((hasDerivAt_id' _).const_mul m).div_const 2).const_add (1 + (4 - m))).const_mul 3).fun_sub (((((hasDerivAt_id' _).add_const 1).const_mul m).div_const 2).const_add (4 - m))).fun_sub ((((hasDerivAt_id' _).const_mul m).div_const 2).const_add 5)
  rw [hder.deriv]
  ring

/-- For b ≠ 5, the expression for the net count vanishes at m = 12/(5 − b). -/
theorem net_count_vanishes_at_isostatic_connectivity (b : ℝ) (hb : 0 < b) (hne : 5 - b ≠ 0) :
    3 * (1 + (4 - 12 / (5 - b)) + 12 / (5 - b) * b / 2) - (4 - 12 / (5 - b) + 12 / (5 - b) * (b + 1) / 2) - (5 + 12 / (5 - b) * b / 2) = 0 := by
  field_simp
  ring

/-- For b ≠ 5, the net count can be written as fc = 6(1 − m/m_c), with the isostatic connectivity m_c = 12/(5 − b). -/
theorem net_count_in_terms_of_isostatic_connectivity (m b angles bonds dof fc : ℝ) (hm : 0 < m) (hb : 0 < b) (hne : 12 / (5 - b) ≠ 0)
    (hne1 : 5 - b ≠ 0) (eangles : angles = 5 + m * b / 2)
    (ebonds : bonds = 4 - m + m * (b + 1) / 2) (edof : dof = 3 * (1 + (4 - m) + m * b / 2))
    (efc : fc = dof - bonds - angles) :
    fc = 6 * (1 - m / (12 / (5 - b))) := by
  subst efc edof ebonds eangles
  field_simp
  ring

/-- Without bridges (m = 0), the net count is 6 per silicon. -/
theorem net_count_of_free_tetrahedra (b : ℝ) (hb : 0 < b) :
    3 * (1 + (4 - 0) + 0 * b / 2) - (4 - 0 + 0 * (b + 1) / 2) - (5 + 0 * b / 2) = 6 := by
  ring

/-- With four bridges at every silicon (m = 4), the net count is 2(b − 2) per silicon. -/
theorem net_count_at_full_connectivity (b : ℝ) (hb : 0 < b) :
    3 * (1 + (4 - 4) + 4 * b / 2) - (4 - 4 + 4 * (b + 1) / 2) - (5 + 4 * b / 2) = 2 * (b - 2) := by
  ring

/-- For a mixture of oxygen bridges with a fraction x of two-atom bridges, so that b = 1 + x, the isostatic connectivity 12/(5 − b) becomes 12/(4 − x). -/
theorem isostatic_connectivity_of_mixed_bridges (x : ℝ) (hx : 0 < x) (hne : 5 - (1 + x) ≠ 0) (hne1 : 4 - x ≠ 0) :
    12 / (5 - (1 + x)) = 12 / (4 - x) := by
  ring

/-- At m = 4, the net count divided by the number of coordinates is (2b − 4)/(6b + 3). -/
theorem net_count_per_coordinate_at_full_connectivity (b : ℝ) (hb : 0 < b) (hne : 3 * (1 + (4 - 4) + 4 * b / 2) ≠ 0) :
    (3 * (1 + (4 - 4) + 4 * b / 2) - (4 - 4 + 4 * (b + 1) / 2) - (5 + 4 * b / 2)) / (3 * (1 + (4 - 4) + 4 * b / 2)) = (2 * b - 4) / (6 * b + 3) := by
  ring

/-- For oxygen bridges with a fraction q of their angles released, which adds qm/2 to the net count, the count vanishes at m = 12/(4 − q). -/
theorem net_count_with_released_angles_vanishes (q : ℝ) (hq : 0 < q) (hne : 4 - q ≠ 0) :
    3 * (1 + (4 - 12 / (4 - q)) + 12 / (4 - q) * 1 / 2) - (4 - 12 / (4 - q) + 12 / (4 - q) * (1 + 1) / 2) - (5 + 12 / (4 - q) * 1 / 2) + q * (12 / (4 - q)) * 1 / 2 = 0 := by
  field_simp
  ring

/-- Releasing a fraction q of the angles of oxygen bridges gives the same net count as keeping all angles constrained and lengthening the bridges to b = 1 + q. -/
theorem releasing_angles_counts_as_lengthening_bridges (m q : ℝ) (hm : 0 < m) (hq : 0 < q) :
    3 * (1 + (4 - m) + m * 1 / 2) - (4 - m + m * (1 + 1) / 2) - (5 + m * 1 / 2) + q * m * 1 / 2 = 3 * (1 + (4 - m) + m * (1 + q) / 2) - (4 - m + m * (1 + q + 1) / 2) - (5 + m * (1 + q) / 2) := by
  ring

/-- With Rstar = ell(5 − b)/(4(2 − b)) and pcs = rr/(rr + Rstar), the connectivity 4 − (ell/rr)·pcs/(1 − pcs) equals the isostatic value 12/(5 − b), provided the denominators are nonzero. -/
theorem isostatic_porosity_gives_isostatic_connectivity (b rr ell Rstar pcs : ℝ) (hb : 0 < b) (hrr : 0 < rr) (hell : 0 < ell)
    (hne : 4 * (2 - b) ≠ 0) (hne1 : rr + Rstar ≠ 0) (hne2 : 1 - pcs ≠ 0) (hne3 : 5 - b ≠ 0)
    (eRstar : Rstar = ell * (5 - b) / (4 * (2 - b))) (epcs : pcs = rr / (rr + Rstar)) :
    4 - ell / rr * pcs / (1 - pcs) = 12 / (5 - b) := by
  subst epcs eRstar
  grind

end ConstraintCountingAndTheIsostaticThreshold
